import Mathlib

/-!
# First correction to Wang's K-doubling formula for K = 2 and K = 3

A rigid near-prolate rotor with rotational constants A>B>C has Hamiltonian (B+C)X/2+DW, where X=J(J+1), J is the angular momentum quantum number and D=A−(B+C)/2. The asymmetry parameter is y=(B−C)/(2D). In symmetric-top states |k⟩, W has diagonal elements k² and couplings v(k)=⟨k+2|W|k⟩, with v(k)²=y²[X−k(k+1)][X−(k+1)(k+2)]/4. The symbols vms, v0s, v1s, v2s, v3s denote v(k)² for k = −1, 0, 1, 2, 3, respectively.

The splitting of the doublet K=|k| is Wang's leading-order value times 1+δ(K)+O(y⁴). The premise, from perturbation theory for K≥2, is

δ(K) = −v(K)²/[16(K+1)²] − v(K−2)²/[16(K−1)²] − s·Σ1/d(k) + Σv(k)²/[d(k)d(k+2)].

Here d(k)=K²−k², and s=v(K−2)²/[4(K−1)]−v(K)²/[4(K+1)] is the second-order shift of the doublet's centre, in units of D. The first sum runs over the inner states k=−K+2, −K+4, …, K−2, the second over pairs k, k+2 among them.
-/

open Real

namespace FirstCorrectionToWangSK

/-- For K = 2, with the single inner state k = 0, the expression for the relative correction δ(2) collects to −v(0)²/8 + v(2)²/72. -/
theorem k2_correction_in_squared_couplings (y X v0s v2s : ℝ) (hy : 0 < y) (hX : 0 < X) (ev0s : v0s = y ^ 2 * X * (X - 2) / 4)
    (ev2s : v2s = y ^ 2 * (X - 6) * (X - 12) / 4) :
    (-v2s) / (16 * 9) - v0s / 16 - (v0s / 4 - v2s / 12) / 4 = (-v0s) / 8 + v2s / 72 := by
  subst ev2s ev0s
  ring

/-- With the rotor's squared couplings inserted, the K = 2 correction −v(0)²/8 + v(2)²/72 equals −y²(X²/36 − 1/4). -/
theorem k2_correction_closed_form (y X v0s v2s : ℝ) (hy : 0 < y) (hX : 0 < X) (ev0s : v0s = y ^ 2 * X * (X - 2) / 4)
    (ev2s : v2s = y ^ 2 * (X - 6) * (X - 12) / 4) :
    (-v0s) / 8 + v2s / 72 = (-y ^ 2) * (X ^ 2 / 36 - 1 / 4) := by
  subst ev2s ev0s
  ring

/-- For K = 3, with the inner states k = ±1, the expression for the relative correction δ(3) collects to v(−1)²/64 − 3v(1)²/64 + 3v(3)²/256. -/
theorem k3_correction_in_squared_couplings (y X v1s v3s vms : ℝ) (hy : 0 < y) (hX : 0 < X)
    (ev1s : v1s = y ^ 2 * (X - 2) * (X - 6) / 4)
    (ev3s : v3s = y ^ 2 * (X - 12) * (X - 20) / 4) (evms : vms = y ^ 2 * X ^ 2 / 4) :
    (-v3s) / (16 * 16) - v1s / (16 * 4) - (v1s / 8 - v3s / 16) * (2 / 8) + vms / 64 = vms / 64 - 3 * v1s / 64 + 3 * v3s / 256 := by
  subst evms ev3s ev1s
  ring

/-- With the rotor's squared couplings inserted, the K = 3 correction v(−1)²/64 − 3v(1)²/64 + 3v(3)²/256 equals −y²(5X²/1024 − 9/16). -/
theorem k3_correction_closed_form (y X v1s v3s vms : ℝ) (hy : 0 < y) (hX : 0 < X)
    (ev1s : v1s = y ^ 2 * (X - 2) * (X - 6) / 4)
    (ev3s : v3s = y ^ 2 * (X - 12) * (X - 20) / 4) (evms : vms = y ^ 2 * X ^ 2 / 4) :
    vms / 64 - 3 * v1s / 64 + 3 * v3s / 256 = (-y ^ 2) * (5 * X ^ 2 / 1024 - 9 / 16) := by
  subst evms ev3s ev1s
  ring

end FirstCorrectionToWangSK
